import Mathlib

/-!
# Depth of a gold-catalysed via in silicon: the linear-parabolic law

A gold film fills the bottom of a straight, inert-walled via in silicon and sinks as an oxidant, reduced at the gold, drives the dissolution of the silicon beneath. The liquid is at rest relative to the gold, no injected hole is lost, and the oxidant profile is taken as steady at each depth.

L is the via depth from the mouth to the gold, y the distance from the gold towards the mouth, D the oxidant's diffusion coefficient, and cb its concentration at the mouth. The gold consumes oxidant at k times the concentration there, per area. The profile is cb·(D + k·y)/(D + k·L).

ep is the volume of silicon removed by the oxidant in unit volume of bath. At time t after the start from zero depth, the via has the depth D/k·(√(1 + 2·k²·ep·t/D) − 1), called depth. It reaches D/k at t = 3·D/(2·ep·k²).
-/

open Real

namespace DepthOfAGoldCatalysedVia

/-- At the via mouth, y = L, the linear oxidant profile takes the value cb. -/
theorem profile_at_mouth_eq_bath_concentration (L D k cb : ℝ) (hL : 0 < L) (hD : 0 < D) (hk : 0 < k) (hcb : 0 < cb) :
    cb * (D + k * L) / (D + k * L) = cb := by
  field_simp

/-- For the linear profile, the diffusive flux of oxidant into the gold equals the reduction rate per area, k times the concentration at the gold. -/
theorem diffusive_flux_at_gold_eq_reaction_rate (L D k cb : ℝ) (hL : 0 < L) (hD : 0 < D) (hk : 0 < k) (hcb : 0 < cb) :
    D * deriv (fun y ↦ cb * (D + k * y) / (D + k * L)) 0 = k * (cb * (D + k * 0) / (D + k * L)) := by
  have hder : HasDerivAt (fun y ↦ cb * (D + k * y) / (D + k * L)) _ 0 :=
    ((((hasDerivAt_id' _).const_mul k).const_add D).const_mul cb).div_const (D + k * L)
  rw [hder.deriv]
  ring

/-- For the linear profile, the oxidant flux into the gold is cb divided by the sum of the reaction resistance 1/k and the diffusion resistance L/D. -/
theorem flux_at_gold_eq_series_resistance_form (L D k cb : ℝ) (hL : 0 < L) (hD : 0 < D) (hk : 0 < k) (hcb : 0 < cb) :
    D * deriv (fun y ↦ cb * (D + k * y) / (D + k * L)) 0 = cb / (1 / k + L / D) := by
  have hder : HasDerivAt (fun y ↦ cb * (D + k * y) / (D + k * L)) _ 0 :=
    ((((hasDerivAt_id' _).const_mul k).const_add D).const_mul cb).div_const (D + k * L)
  rw [hder.deriv]
  field_simp

/-- At any time t > 0, the depth formula has the time derivative ep/(1/k + depth/D). -/
theorem depth_formula_satisfies_etch_rate_equation (t D k ep depth : ℝ) (ht : 0 < t) (hD : 0 < D) (hk : 0 < k) (hep : 0 < ep)
    (hne : 1 / k + depth / D ≠ 0)
    (edepth : depth = D / k * (√(1 + 2 * k ^ 2 * ep * t / D) - 1)) :
    deriv (fun t ↦ D / k * (√(1 + 2 * k ^ 2 * ep * t / D) - 1)) t = ep / (1 / k + depth / D) := by
  subst edepth
  have hder : HasDerivAt (fun t ↦ D / k * (√(1 + 2 * k ^ 2 * ep * t / D) - 1)) _ t :=
    ((((((hasDerivAt_id' _).const_mul (2 * k ^ 2 * ep)).div_const D).const_add 1).sqrt (by positivity)).sub_const 1).const_mul (D / k)
  rw [hder.deriv]
  grind

/-- At time zero, the time derivative of the depth formula is ep·k. -/
theorem initial_etch_speed (D k ep : ℝ) (hD : 0 < D) (hk : 0 < k) (hep : 0 < ep) :
    deriv (fun t ↦ D / k * (√(1 + 2 * k ^ 2 * ep * t / D) - 1)) 0 = ep * k := by
  have hder : HasDerivAt (fun t ↦ D / k * (√(1 + 2 * k ^ 2 * ep * t / D) - 1)) _ 0 :=
    ((((((hasDerivAt_id' _).const_mul (2 * k ^ 2 * ep)).div_const D).const_add 1).sqrt (by positivity)).sub_const 1).const_mul (D / k)
  rw [hder.deriv]
  grind

/-- At the time 3·D/(2·ep·k²), the logarithmic slope of depth against time, (t/depth)·d(depth)/dt, is 3/4. -/
theorem log_slope_of_depth_at_crossover (D k ep : ℝ) (hD : 0 < D) (hk : 0 < k) (hep : 0 < ep)
    (hne : D / k * (√(1 + 2 * k ^ 2 * ep * (3 * D / (2 * ep * k ^ 2)) / D) - 1) ≠ 0) :
    3 * D / (2 * ep * k ^ 2) * deriv (fun t ↦ D / k * (√(1 + 2 * k ^ 2 * ep * t / D) - 1)) (3 * D / (2 * ep * k ^ 2)) / (D / k * (√(1 + 2 * k ^ 2 * ep * (3 * D / (2 * ep * k ^ 2)) / D) - 1)) = 3 / 4 := by
  have hder : HasDerivAt (fun t ↦ D / k * (√(1 + 2 * k ^ 2 * ep * t / D) - 1)) _ (3 * D / (2 * ep * k ^ 2)) :=
    ((((((hasDerivAt_id' _).const_mul (2 * k ^ 2 * ep)).div_const D).const_add 1).sqrt (by positivity)).sub_const 1).const_mul (D / k)
  rw [hder.deriv]
  field_simp
  ring

end DepthOfAGoldCatalysedVia
